import Mathlib

/-!
# Hydroxide buildup and Ni(OH)₂ saturation at a hydrogen-evolving nickel cathode

Nickel deposits and hydrogen evolves on a cathode at x = 0 facing a stagnant layer of thickness d (steady diffusion, no migration). Concentrations h (H⁺) and w (OH⁻) obey hw = Kq; D1, D2, Dn are the diffusion coefficients of H⁺, OH⁻, Ni²⁺. Fa is Faraday's constant, iq the nickel current density, Jq the hydrogen current density divided by Fa. The combination u = D1·h − D2·w equals u0 + Jq·x. The nickel concentration is n = nq + gq·x; th is iq over its limiting value. cb is the bulk concentration of H⁺ or Ni²⁺, as specified. For Kq → 0, an alkaline zone ends at a front xr; inside, w = wq·(1 − x/xr). Thus nq, wq are surface concentrations. The Ni(OH)₂ saturation ratio S is proportional to n·w², and Q = gq·xr/(2·nq). For a rotating disk, the axial velocity is −Aq·x².
-/

open Real

namespace HydroxideBuildupAndNiOhSaturation

/-- For the equilibrium profiles h, w built from u = u0 + Jq·x, the proton flux toward the cathode and the hydroxide flux away from it add up to Jq at every x > 0: D1·h′ − D2·w′ = Jq. -/
theorem proton_and_hydroxide_fluxes_sum_to_hydrogen_current (x D1 D2 Kq Jq u0 : ℝ) (hx : 0 < x) (hD1 : 0 < D1) (hD2 : 0 < D2) (hKq : 0 < Kq)
    (hJq : 0 < Jq) :
    D1 * deriv (fun x ↦ (√((u0 + Jq * x) ^ 2 + 4 * D1 * D2 * Kq) + (u0 + Jq * x)) / (2 * D1)) x - D2 * deriv (fun x ↦ (√((u0 + Jq * x) ^ 2 + 4 * D1 * D2 * Kq) - (u0 + Jq * x)) / (2 * D2)) x = Jq := by
  have hder1 : HasDerivAt (fun x ↦ (√((u0 + Jq * x) ^ 2 + 4 * D1 * D2 * Kq) + (u0 + Jq * x)) / (2 * D1)) _ x :=
    (((((((hasDerivAt_id' _).const_mul Jq).const_add u0).fun_pow 2).add_const (4 * D1 * D2 * Kq)).sqrt (by positivity)).fun_add (((hasDerivAt_id' _).const_mul Jq).const_add u0)).div_const (2 * D1)
  have hder2 : HasDerivAt (fun x ↦ (√((u0 + Jq * x) ^ 2 + 4 * D1 * D2 * Kq) - (u0 + Jq * x)) / (2 * D2)) _ x :=
    (((((((hasDerivAt_id' _).const_mul Jq).const_add u0).fun_pow 2).add_const (4 * D1 * D2 * Kq)).sqrt (by positivity)).fun_sub (((hasDerivAt_id' _).const_mul Jq).const_add u0)).div_const (2 * D2)
  rw [hder1.deriv, hder2.deriv]
  field_simp
  ring

/-- The equilibrium hydroxide concentration w = (√(u² + 4·D1·D2·Kq) − u)/(2·D2) satisfies dw/du = −w/√(u² + 4·D1·D2·Kq). -/
theorem hydroxide_derivative_with_respect_to_u (D1 D2 Kq u : ℝ) (hD1 : 0 < D1) (hD2 : 0 < D2) (hKq : 0 < Kq)
    (hne : √(u ^ 2 + 4 * D1 * D2 * Kq) ≠ 0) :
    deriv (fun u ↦ (√(u ^ 2 + 4 * D1 * D2 * Kq) - u) / (2 * D2)) u = (-((√(u ^ 2 + 4 * D1 * D2 * Kq) - u) / (2 * D2))) / √(u ^ 2 + 4 * D1 * D2 * Kq) := by
  have hder : HasDerivAt (fun u ↦ (√(u ^ 2 + 4 * D1 * D2 * Kq) - u) / (2 * D2)) _ u :=
    (((((hasDerivAt_id' _).fun_pow 2).add_const (4 * D1 * D2 * Kq)).sqrt (by positivity)).fun_sub (hasDerivAt_id' _)).div_const (2 * D2)
  rw [hder.deriv]
  field_simp
  ring

/-- With cb the bulk H⁺ concentration and Jq = (D1·cb + D2·wq)/d, the two expressions for the front position, d − D1·cb/Jq and D2·wq/Jq, are equal. -/
theorem front_position_from_acid_and_alkaline_sides_agree (d D1 D2 cb wq : ℝ) (hd : 0 < d) (hD1 : 0 < D1) (hD2 : 0 < D2) (hcb : 0 < cb)
    (hwq : 0 < wq) :
    d - D1 * cb / ((D1 * cb + D2 * wq) / d) = D2 * wq / ((D1 * cb + D2 * wq) / d) := by
  field_simp
  ring

/-- In the alkaline zone, the logarithmic derivative of S with respect to x at the cathode is (2/xr)·(Q − 1). -/
theorem log_slope_of_saturation_ratio_at_surface (xr nq gq : ℝ) (hxr : 0 < xr) (hnq : 0 < nq) (hgq : 0 < gq) :
    deriv (fun x ↦ (nq + gq * x) * (1 - x / xr) ^ 2) 0 / nq = 2 / xr * (gq * xr / (2 * nq) - 1) := by
  have hder : HasDerivAt (fun x ↦ (nq + gq * x) * (1 - x / xr) ^ 2) _ 0 :=
    (((hasDerivAt_id' _).const_mul gq).const_add nq).fun_mul ((((hasDerivAt_id' _).div_const xr).const_sub 1).fun_pow 2)
  rw [hder.deriv]
  grind

/-- With nickel gradient gq = iq/(2·Fa·Dn) and front position xr = D2·wq/Jq, Q equals iq·D2·wq/(4·Fa·Jq·Dn·nq). -/
theorem q_in_terms_of_currents (D2 Dn Jq Fa iq nq wq : ℝ) (hD2 : 0 < D2) (hDn : 0 < Dn) (hJq : 0 < Jq) (hFa : 0 < Fa)
    (hiq : 0 < iq) (hnq : 0 < nq) (hwq : 0 < wq) :
    iq / (2 * Fa * Dn) * (D2 * wq / Jq) / (2 * nq) = iq * D2 * wq / (4 * Fa * Jq * Dn * nq) := by
  ring

/-- With cb the bulk Ni²⁺ concentration, gq = th·cb/d and nq = cb·(1 − th), Q equals th·xr/(2·(1 − th)·d) for th ≠ 1. -/
theorem q_in_terms_of_limiting_current_fraction (d xr cb th : ℝ) (hd : 0 < d) (hxr : 0 < xr) (hcb : 0 < cb) (hth : 0 < th)
    (hne : 2 * (cb * (1 - th)) ≠ 0) (hne1 : 2 * (1 - th) * d ≠ 0) :
    th * cb / d * xr / (2 * (cb * (1 - th))) = th * xr / (2 * (1 - th) * d) := by
  field_simp

/-- At the nickel limiting current, where n = cb·x/d with cb the bulk Ni²⁺ concentration, the product n·w² at x = xr/3 equals 4·xr·cb·wq²/(27·d). -/
theorem ion_product_at_one_third_of_front_distance (d xr cb wq : ℝ) (hd : 0 < d) (hxr : 0 < xr) (hcb : 0 < cb) (hwq : 0 < wq) :
    cb * (xr / 3) / d * (wq * (1 - xr / 3 / xr)) ^ 2 = 4 * xr * cb * wq ^ 2 / (27 * d) := by
  field_simp
  ring

/-- A concentration gradient c′ = exp(−Aq·x³/(3·D1)) satisfies, for x > 0, the rotating-disk convection–diffusion equation D1·c″ = −Aq·x²·c′ of a species with diffusion coefficient D1 where it does not react. -/
theorem exponential_gradient_solves_rotating_disk_equation (x D1 Aq : ℝ) (hx : 0 < x) (hD1 : 0 < D1) (hAq : 0 < Aq) :
    D1 * deriv (fun x ↦ exp ((-Aq) * x ^ 3 / (3 * D1))) x = (-Aq) * x ^ 2 * exp ((-Aq) * x ^ 3 / (3 * D1)) := by
  have hder : HasDerivAt (fun x ↦ exp ((-Aq) * x ^ 3 / (3 * D1))) _ x :=
    ((((hasDerivAt_id' _).fun_pow 3).const_mul (-Aq)).div_const (3 * D1)).exp
  rw [hder.deriv]
  field_simp
  ring

end HydroxideBuildupAndNiOhSaturation
